import Mathlib

/-!
# Surface energy of a non-stoichiometric slab of a compound AB

A slab of crystal AB with two equivalent faces exchanges atoms with reservoirs at fixed temperature and pressure. Equilibrium with bulk AB is a premise: the chemical potentials x of B and y of A add up to g, the Gibbs energy of bulk AB per formula unit. Gs is the Gibbs energy of the slab, nA and nB are its numbers of atoms, and area is the area of one face. The slab's excess energy is Gs minus the reservoir value of its atoms; divided by 2 · area it is the surface energy. ga and gb are the Gibbs energies per atom of elemental solids A and B. m is the number of formula units added or, for GaAs(001), of Ga layers in the slab core. For structures 1 and 2, the surface energy per surface cell is c1 − v1·Δμ and c2 − v2·Δμ, where Δμ = x − gb takes the values x1 and x2.
-/

open Real

namespace SurfaceEnergyOfANonStoichiometric

/-- Adding m formula units to the slab, each contributing g to its Gibbs energy, leaves the slab's excess energy unchanged. -/
theorem slab_excess_energy_independent_of_thickness (Gs g x nA nB m : ℝ) (hnA : 0 < nA) (hnB : 0 < nB) (hm : 0 < m) :
    Gs + m * g - (nA + m) * (g - x) - (nB + m) * x = Gs - nA * (g - x) - nB * x := by
  ring

/-- Per surface cell, let the core have m Ga and m + 1 As atoms, and let each face add 6/8 Ga and 4/8 As atom, as in the β2(2×4) model of GaAs(001). The As excess per cell of one face is then 1/4. -/
theorem arsenic_excess_beta2_2x4 (m : ℝ) (hm : 0 < m) :
    (m + 1 + 2 * 4 / 8 - (m + 2 * 6 / 8)) / 2 = 1 / 4 := by
  ring

/-- Per surface cell, let the core have m Ga and m + 1 As atoms, and let each face add 6/8 As atom, as in the c(4×4) model of GaAs(001). The As excess per cell of one face is then 5/4. -/
theorem arsenic_excess_c4x4 (m : ℝ) (hm : 0 < m) :
    (m + 1 + 2 * 6 / 8 - m) / 2 = 5 / 4 := by
  ring

/-- The surface energy of structure 1 minus that of structure 2 at x1, plus that of structure 2 minus that of structure 1 at x2, equals −(v2 − v1)·(x2 − x1). -/
theorem sum_of_surface_energy_differences_at_two_potentials (c1 c2 v1 v2 x1 x2 : ℝ) :
    c1 - v1 * x1 - (c2 - v2 * x1) + (c2 - v2 * x2 - (c1 - v1 * x2)) = (-(v2 - v1)) * (x2 - x1) := by
  ring

end SurfaceEnergyOfANonStoichiometric
